import Mathlib

/-!
# Spin algebra for extracting the exchange constant from a broken-symmetry state

Two centres carry spins SA ≥ SB ≥ 1/2 (units of ħ), coupled by H = const − 2J Ŝ_A·Ŝ_B. The total spin S runs from M = SA − SB to SA + SB, with energies E_S = const − JS(S+1). The high-spin (HS) state has S = SA + SB. The broken-symmetry (BS) state has opposite local spins: either the Néel product state, with ⟨Ŝ_A·Ŝ_B⟩ = −SA·SB, or a Slater determinant with 2SA spin-up orbitals on A and 2SB spin-down orbitals on B. Q is the sum of squared overlaps between these two orthonormal sets; linear independence gives Q < 2SB. Taken as given for the determinant are ⟨Ŝ²⟩ = M(M+1) + 2SB − Q and the same energy ladder for its spin components. Then J = (E_BS − E_HS)/D, with D = ⟨Ŝ²⟩_HS − ⟨Ŝ²⟩_BS. The theorems are algebraic steps of this derivation.
-/

open Real

namespace SpinAlgebraForExtractingTheExchange

/-- The expression SA(SA+1) + SB(SB+1) − 2·SA·SB for ⟨Ŝ²⟩ in the Néel state equals M(M+1) + 2SB, where M = SA − SB. -/
theorem neel_state_spin_squared (SA SB : ℝ) (hSA : 0 < SA) (hSB : 0 < SB) :
    SA * (SA + 1) + SB * (SB + 1) - 2 * SA * SB = (SA - SB) * (SA - SB + 1) + 2 * SB := by
  ring

/-- The values of S(S+1) at the highest total spin SA + SB and at the lowest total spin SA − SB differ by 2SB(2SA+1). -/
theorem spin_squared_difference_highest_lowest_spin (SA SB : ℝ) (hSA : 0 < SA) (hSB : 0 < SB) :
    (SA + SB) * (SA + SB + 1) - (SA - SB) * (SA - SB + 1) = 2 * SB * (2 * SA + 1) := by
  ring

/-- Subtracting the broken-symmetry determinant's value M(M+1) + 2SB − Q of ⟨Ŝ²⟩ from the high-spin value gives the denominator D = 4·SA·SB + Q. -/
theorem exchange_denominator_with_overlap (SA SB Q : ℝ) (hSA : 0 < SA) (hSB : 0 < SB) (hQ : 0 < Q) :
    (SA + SB) * (SA + SB + 1) - ((SA - SB) * (SA - SB + 1) + 2 * SB - Q) = 4 * SA * SB + Q := by
  ring

/-- The coefficient 2SB(2SA+1) of J in E_M − E_HS, minus the coefficient D = 4·SA·SB + Q of J in E_BS − E_HS, equals 2SB − Q. This is the coefficient of J in E_M − E_BS. -/
theorem low_spin_offset_coefficient_from_broken_symmetry (SA SB Q : ℝ) (hSA : 0 < SA) (hSB : 0 < SB) (hQ : 0 < Q) :
    2 * SB * (2 * SA + 1) - (4 * SA * SB + Q) = 2 * SB - Q := by
  ring

/-- The zero-overlap denominator 4·SA·SB divided by 2SB(2SA+1), the upper bound of D, equals 2SA/(2SA+1), independent of SB. -/
theorem ratio_of_zero_overlap_denominator_to_upper_bound (SA SB : ℝ) (hSA : 0 < SA) (hSB : 0 < SB) :
    4 * SA * SB / (2 * SB * (2 * SA + 1)) = 2 * SA / (2 * SA + 1) := by
  field_simp
  ring

end SpinAlgebraForExtractingTheExchange
